import Mathlib

/-!
# Energy levels of a charged particle on a ring threaded by magnetic flux

A nonrelativistic spinless particle of mass Ms and charge q moves on a circle of radius r enclosing a static magnetic flux P (SI units). With hb the reduced Planck constant, its energy levels are taken as given: ε(m − f)², where ε = hb²/(2·Ms·r²) and f, also written fq, is the reduced flux q·P/(2π·hb). The current of a level is minus the derivative of its energy with respect to P. In the level difference, n labels a second level.

In a condensate, Ns electron pairs, each of mass Ms and charge −2·ee (ee is the elementary charge), all occupy the level m = −n. Here π·hb/ee is the flux quantum h/2e, and Ms·(2πr)²/(4·ee²·Ns) is the kinetic inductance. The labels m and n are physically integers; in the theorems these variables are positive real numbers.
-/

open Real

namespace EnergyLevelsOfAChargedParticle

/-- For m > 0, minus the derivative of the level energy with respect to the flux P, which is the current of the level, equals q·hb·(m − fq)/(2π·Ms·r²). -/
theorem level_current_eq_neg_flux_derivative_of_energy (r hb Ms q P m fq : ℝ) (hr : 0 < r) (hhb : 0 < hb) (hMs : 0 < Ms) (hm : 0 < m)
    (efq : fq = q * P / (2 * π * hb)) :
    -deriv (fun P ↦ hb ^ 2 / (2 * Ms * r ^ 2) * (m - q * P / (2 * π * hb)) ^ 2) P = q * hb * (m - fq) / (2 * π * Ms * r ^ 2) := by
  subst efq
  have hder : HasDerivAt (fun P ↦ hb ^ 2 / (2 * Ms * r ^ 2) * (m - q * P / (2 * π * hb)) ^ 2) _ P :=
    (((((hasDerivAt_id' _).const_mul q).div_const (2 * π * hb)).const_sub m).fun_pow 2).const_mul (hb ^ 2 / (2 * Ms * r ^ 2))
  rw [hder.deriv]
  grind

/-- For positive labels m and n, the energy of level m minus that of level n, in units of ε, equals (m − n)(m + n − 2f). -/
theorem level_difference_factorization (f m n : ℝ) (hm : 0 < m) (hn : 0 < n) :
    (m - f) ^ 2 - (n - f) ^ 2 = (m - n) * (m + n - 2 * f) := by
  ring

/-- For n > 0, the kinetic energy of Ns pairs of charge −2·ee in the level m = −n equals (n·π·hb/ee − P)² divided by twice the kinetic inductance. -/
theorem pair_kinetic_energy_in_terms_of_kinetic_inductance (r hb Ms Ns ee P n : ℝ) (hr : 0 < r) (hhb : 0 < hb) (hMs : 0 < Ms) (hNs : 0 < Ns)
    (hee : 0 < ee) (hn : 0 < n) :
    Ns * (hb ^ 2 / (2 * Ms * r ^ 2) * ((-n) - (-2) * ee * P / (2 * π * hb)) ^ 2) = (n * π * hb / ee - P) ^ 2 / (2 * Ms * (2 * π * r) ^ 2 / (4 * ee ^ 2 * Ns)) := by
  field_simp
  ring

end EnergyLevelsOfAChargedParticle
